import Mathlib

/-!
# Sidewall shunt and magnetoresistance ratio of a magnetic tunnel junction

A magnetic tunnel junction has intrinsic conductances G_P and G_AP for parallel and antiparallel magnetisations, and intrinsic magnetoresistance ratio TMR₀ = (G_P − G_AP)/G_AP. Sidewall residue conducts in parallel with the barrier and adds the same conductance G_s in both alignments. In the shunt theorem, a = G_P, b = G_AP and z = G_s.

In a model with two spin levels per electrode, equal polarisation p and spin-conserving tunnelling, G_P = γA(1 + p²) and G_AP = γA(1 − p²), where γ is a barrier constant and A the area. In the two theorems on this model, a = G_AP and b = G_P − G_AP, so a + b = G_P. The parameters are chosen as γA = (G_P + G_AP)/2 = (2a + b)/2 and p² = (G_P − G_AP)/(G_P + G_AP) = b/(2a + b). All variables are positive.
-/

open Real

namespace SidewallShuntAndMagnetoresistanceRatioOf

/-- The magnetoresistance ratio with the sidewall shunt, (G_P − G_AP)/(G_AP + G_s), equals the intrinsic ratio TMR₀ divided by 1 + G_s/G_AP. -/
theorem shunted_tmr_eq_intrinsic_tmr_div_one_add_shunt_ratio (a b z : ℝ) (ha : 0 < a) (hb : 0 < b) (hz : 0 < z) :
    (a - b) / (b + z) = (a - b) / b / (1 + z / b) := by
  field_simp

/-- For G_P > G_AP > 0, the choice γA = (G_P + G_AP)/2 and p² = (G_P − G_AP)/(G_P + G_AP) gives γA(1 + p²) = G_P. -/
theorem two_level_parameters_reproduce_parallel_conductance (a b : ℝ) (ha : 0 < a) (hb : 0 < b) :
    (2 * a + b) / 2 * (1 + b / (2 * a + b)) = a + b := by
  field_simp
  ring

/-- For G_P > G_AP > 0, the choice γA = (G_P + G_AP)/2 and p² = (G_P − G_AP)/(G_P + G_AP) gives γA(1 − p²) = G_AP. -/
theorem two_level_parameters_reproduce_antiparallel_conductance (a b : ℝ) (ha : 0 < a) (hb : 0 < b) :
    (2 * a + b) / 2 * (1 - b / (2 * a + b)) = a := by
  field_simp
  ring

end SidewallShuntAndMagnetoresistanceRatioOf
